import Mathlib

/-!
# Energy of a partly transferred electron in a range-separated hybrid functional

A fraction q of an electron moves from a donor's highest occupied orbital to an acceptor's lowest empty orbital. The orbitals are frozen and do not overlap, and the neutral molecules are taken to exert no potential on each other. The isolated molecules' energy change is assumed to be the parabola q·G0 − cc·q(1−q). Here G0 = IP − EA is the donor's ionization energy minus the acceptor's electron affinity, and cc measures the sag below a straight line. Jc is the Coulomb integral between the two orbital densities, and Ju is the same integral with the functional's Fock exchange interaction (α + β·erf(ωr))/r. Adding the attraction of the transferred charges and the exchange between the molecules gives the energy change

E(q) − E(0) = q·G0 − cc·q(1−q) − q²·Jc − q(1−q)·Ju.

The theorems take this expression as given and evaluate it in two cases.
-/

open Real

namespace EnergyOfAPartlyTransferredElectron

/-- For a whole transferred electron, q = 1, the energy change equals G0 − Jc, whatever the exchange integral Ju and the sag parameter cc. -/
theorem full_transfer_energy_independent_of_exchange_and_sag (Ju Jc G0 cc : ℝ) (hJu : 0 < Ju) (hJc : 0 < Jc) (hG0 : 0 < G0) (hcc : 0 < cc) :
    1 * G0 - cc * 1 * (1 - 1) - 1 ^ 2 * Jc - 1 * (1 - 1) * Ju = G0 - Jc := by
  ring

/-- With no sag (cc = 0) and the exchange integral equal to the Coulomb integral (Ju = Jc), the energy change is the straight line q·(G0 − Jc) in the transferred fraction q. -/
theorem energy_linear_in_transfer_for_full_exchange_and_no_sag (q Jc G0 : ℝ) (hq : 0 < q) (hJc : 0 < Jc) (hG0 : 0 < G0) :
    q * G0 - 0 * q * (1 - q) - q ^ 2 * Jc - q * (1 - q) * Jc = q * (G0 - Jc) := by
  ring

end EnergyOfAPartlyTransferredElectron
